import Mathlib

/-!
# Two-electron coalescence: the third-order condition and Hooke's atom

Two electrons with Coulomb repulsion move in an analytic external potential v, in effective atomic units; R is their centre of mass, r their separation. The eigenfunction of energy E is assumed to be A + rB, with A, B analytic in Cartesian components. Its lowest partial wave, of angular momentum l, is r^l(c₀+c₁r+…). With S = −¼∇_R²+2v(R), the Schrödinger equation gives c₁ = gam·c₀ and the recursions for c₂, c₃ assumed below. Here gam = 1/(2(l+1)), cz = c₀, c2g = c₂, c3g = c₃ and XX = (S−E)c₀.

For the harmonic trap (Hooke's atom), w is the frequency; u1 and u2 are the same Cartesian component of R and of r₁−r₂, respectively. At frequency gam, the relative motion has the closed solution r^l(1+gam·r)exp(−gam·r²/4)Y_lm with energy gam·(l+5/2), and the centre-of-mass ground energy is 3·gam/2.
-/

open Real

namespace TwoElectronCoalescenceTheThirdOrder

/-- The recursions 2(2l+3)c₂ = gam·c₀ + XX and 6(l+2)c₃ = c₂ + gam·XX, with gam = 1/(2(l+1)), imply 6(l+2)c₃ = 2·gam·(3l+4)c₂ − gam²·c₀. The term XX, which carries the energy and the external potential, is eliminated. -/
theorem third_order_coalescence_from_recursions (l cz XX gam c2g c3g : ℝ) (hne : 2 * (l + 1) ≠ 0) (hne1 : 2 * (2 * l + 3) ≠ 0)
    (hne2 : 6 * (l + 2) ≠ 0) (egam : gam = 1 / (2 * (l + 1)))
    (ec2g : c2g = (gam * cz + XX) / (2 * (2 * l + 3)))
    (ec3g : c3g = (c2g + gam * XX) / (6 * (l + 2))) :
    6 * (l + 2) * c3g = 2 * gam * (3 * l + 4) * c2g - gam ^ 2 * cz := by
  subst ec3g ec2g egam
  grind

/-- Along one Cartesian axis, the trap energy of two electrons at u1 + u2/2 and u1 − u2/2 is the sum of a centre-of-mass term w²·u1² and a relative term w²·u2²/4. -/
theorem harmonic_potential_splits_into_centre_of_mass_and_relative (w u1 u2 : ℝ) (hw : 0 < w) :
    w ^ 2 / 2 * ((u1 + u2 / 2) ^ 2 + (u1 - u2 / 2) ^ 2) = w ^ 2 * u1 ^ 2 + w ^ 2 * u2 ^ 2 / 4 := by
  ring

/-- At the trap frequency gam = 1/(2(l+1)), the centre-of-mass energy 3·gam/2 and the relative energy gam·(l+5/2) add up to gam·(l+4). -/
theorem centre_of_mass_and_relative_energies_sum (l gam : ℝ) (hne : 2 * (l + 1) ≠ 0) (egam : gam = 1 / (2 * (l + 1))) :
    3 * gam / 2 + gam * (l + 5 / 2) = gam * (l + 4) := by
  subst egam
  ring

end TwoElectronCoalescenceTheThirdOrder
